import Mathlib

/-!
# Leftover charge in a photogate emptied by self-repulsion

Electrons in a long photogate drift out through a transfer gate at one end, driven only by their own repulsion; thermal diffusion and fringing fields are set to zero. The other end reflects electrons, and the open transfer gate is a perfect sink. The initial density has the profile that keeps its shape while it decays, so the fraction of electrons left at time t after the gate opens is 1/(1 + t/g), where g is the time at which half of them remain.

A design change multiplies g by the factor k, while the transfer gate stays open for the same time. The symbol y is this open time divided by the original g. The leftover fraction at the end of the open time then changes by the factor k(1 + y)/(k + y).
-/

open Real

namespace LeftoverChargeInAPhotogateEmptied

/-- The time derivative of the remaining fraction 1/(1 + t/g) is −1/g times the square of that fraction. -/
theorem deriv_remaining_fraction_eq_neg_rate_mul_sq (t g : ℝ) (ht : 0 < t) (hg : 0 < g) :
    deriv (fun t ↦ 1 / (1 + t / g)) t = (-(1 / g)) * (1 / (1 + t / g)) ^ 2 := by
  have hder : HasDerivAt (fun t ↦ 1 / (1 + t / g)) _ t :=
    (hasDerivAt_const _ 1).fun_div (((hasDerivAt_id' _).div_const g).const_add 1) (by positivity)
  rw [hder.deriv]
  field_simp
  ring

/-- The factor by which the leftover fraction changes, minus the factor k by which the half-emptying time changes, equals k(1 − k)/(k + y). -/
theorem leftover_factor_sub_time_factor (y k : ℝ) (hy : 0 < y) (hk : 0 < k) :
    k * (1 + y) / (k + y) - k = k * (1 - k) / (k + y) := by
  field_simp
  ring

/-- The factor by which the leftover fraction changes, minus one, equals y(k − 1)/(k + y). -/
theorem leftover_factor_sub_one (y k : ℝ) (hy : 0 < y) (hk : 0 < k) :
    k * (1 + y) / (k + y) - 1 = y * (k - 1) / (k + y) := by
  field_simp
  ring

end LeftoverChargeInAPhotogateEmptied
